import Mathlib

/-!
# Flat and Gaussian electrode recesses in a capacitive plasma reactor

Two axisymmetric, perfectly conducting electrodes of radius R are driven at angular frequency ω. Between them lie a plasma gap of width d, with constant capacitance ε₀/δ per unit area, and a vacuum recess of slowly varying depth h(r). The magnetic field is independent of height, and fringing is neglected. The plasma receives the share δ/(h+δ) of the electrode voltage. A flat recess of depth h₀ gives a standing wave with k² = k₀²(h₀+d)/(h₀+δ). A uniform axial field E in the recess is accompanied by the radial field k₀²Erz/2 at height z above the flat electrode. The shaped electrode lies at z = d+h.

In the theorems, kk is the vacuum wavenumber k₀ = ω/c, a is the central recess depth h₀, dd is d, de is the length δ, E0 is E, and r is the distance from the axis.
-/

open Real

namespace FlatAndGaussianElectrodeRecessesIn

/-- The squared wavenumber of the standing wave for a flat recess, k₀²(h₀+d)/(h₀+δ), equals k₀²(1 + (d−δ)/(h₀+δ)). -/
theorem flat_recess_wavenumber_sq_rearranged (kk a dd de : ℝ) (hkk : 0 < kk) (ha : 0 < a) (hdd : 0 < dd) (hde : 0 < de) :
    kk ^ 2 * (a + dd) / (a + de) = kk ^ 2 * (1 + (dd - de) / (a + de)) := by
  field_simp
  ring

/-- For the recess h = δ(1 − r²/R²), the plasma's share δ/(h+δ) of the electrode voltage is twice as large at the rim (r/R = 1) as on the axis (r/R = 0). -/
theorem parabolic_recess_plasma_share_doubles_at_rim (de : ℝ) (hde : 0 < de) (hne : de / (de * (1 - 0 ^ 2) + de) ≠ 0)
    (hne1 : de * (1 - 1 ^ 2) + de ≠ 0) (hne2 : de * (1 - 0 ^ 2) + de ≠ 0) :
    de / (de * (1 - 1 ^ 2) + de) / (de / (de * (1 - 0 ^ 2) + de)) = 2 := by
  field_simp
  ring

/-- For the Gaussian profile h(r) = (h₀+d)·exp(−k₀²r²/4) − d, the radial field on the shaped electrode, k₀²Er(h+d)/2, equals −E·dh/dr. This is the condition that the tangential electric field vanishes on that electrode. -/
theorem gaussian_electrode_tangential_field_vanishes (r kk a dd E0 : ℝ) (hr : 0 < r) (hkk : 0 < kk) (ha : 0 < a) (hdd : 0 < dd) (hE0 : 0 < E0) :
    kk ^ 2 * E0 * r * ((a + dd) * exp ((-kk ^ 2) * r ^ 2 / 4)) / 2 = (-E0) * deriv (fun r ↦ (a + dd) * exp ((-kk ^ 2) * r ^ 2 / 4) - dd) r := by
  have hder : HasDerivAt (fun r ↦ (a + dd) * exp ((-kk ^ 2) * r ^ 2 / 4) - dd) _ r :=
    (((((hasDerivAt_id' _).fun_pow 2).const_mul (-kk ^ 2)).div_const 4).exp.const_mul (a + dd)).sub_const dd
  rw [hder.deriv]
  ring

end FlatAndGaussianElectrodeRecessesIn
